import Mathlib

/-!
# Square-root law for the perpendicular-current magnetoresistance of a model Fe/Cr multilayer

Current crosses n ferromagnet/spacer bilayers (n even) of area A, with two interfaces per magnetic layer. Transport is diffusive, without spin flips: each spin channel is a series chain, and the two channels conduct in parallel. Magnetizations are parallel (P) or alternating (AP).

In one channel, the resistance–area products are 2x(1 ∓ u) for a magnetic layer, 2y for a spacer and 2r(1 ∓ v) for an interface, the upper sign belonging to the local majority spin. Here x = ρ_F* t_F is the magnetic layer's resistivity parameter times its thickness, y = ρ_N t_N is the spacer's resistivity times its thickness, r is the interface resistance parameter, and u and v are the bulk and interface spin asymmetries. The quantities x, y, r, n are positive. The comments write S = x + y + 2r and D = ux + 2vr.
-/

open Real

namespace SquareRootLawForThePerpendicular

/-- In the P state, the majority-spin channel, with n magnetic layers, n spacers and 2n interfaces in series, has resistance–area product 2n(S − D). -/
theorem parallel_state_majority_channel_resistance (x y r n u v : ℝ) (hx : 0 < x) (hy : 0 < y) (hr : 0 < r) (hn : 0 < n) :
    n * (2 * x * (1 - u) + 2 * y + 4 * r * (1 - v)) = 2 * n * (x + y + 2 * r - (u * x + 2 * v * r)) := by
  ring

/-- In the P state, the minority-spin channel has resistance–area product 2n(S + D). -/
theorem parallel_state_minority_channel_resistance (x y r n u v : ℝ) (hx : 0 < x) (hy : 0 < y) (hr : 0 < r) (hn : 0 < n) :
    n * (2 * x * (1 + u) + 2 * y + 4 * r * (1 + v)) = 2 * n * (x + y + 2 * r + (u * x + 2 * v * r)) := by
  ring

/-- In the AP state, where a spin is the majority spin in half the magnetic layers and the minority spin in the other half, its channel has resistance–area product 2nS. -/
theorem alternating_state_channel_resistance (x y r n u v : ℝ) (hx : 0 < x) (hy : 0 < y) (hr : 0 < r) (hn : 0 < n) :
    n / 2 * (2 * x * (1 - u) + 2 * y + 4 * r * (1 - v)) + n / 2 * (2 * x * (1 + u) + 2 * y + 4 * r * (1 + v)) = 2 * n * (x + y + 2 * r) := by
  ring

/-- The two P-state channels joined in parallel give the resistance–area product AR_P = n(S² − D²)/S, provided that both channel resistances and the sum of their reciprocals are nonzero. -/
theorem parallel_state_total_resistance (x y r n u v : ℝ) (hx : 0 < x) (hy : 0 < y) (hr : 0 < r) (hn : 0 < n)
    (hne : 1 / (n * (2 * x * (1 - u) + 2 * y + 4 * r * (1 - v))) + 1 / (n * (2 * x * (1 + u) + 2 * y + 4 * r * (1 + v))) ≠ 0)
    (hne1 : n * (2 * x * (1 - u) + 2 * y + 4 * r * (1 - v)) ≠ 0)
    (hne2 : n * (2 * x * (1 + u) + 2 * y + 4 * r * (1 + v)) ≠ 0) :
    1 / (1 / (n * (2 * x * (1 - u) + 2 * y + 4 * r * (1 - v))) + 1 / (n * (2 * x * (1 + u) + 2 * y + 4 * r * (1 + v)))) = n * ((x + y + 2 * r) ^ 2 - (u * x + 2 * v * r) ^ 2) / (x + y + 2 * r) := by
  grind

/-- With AR_AP taken as nS and AR_P as the parallel combination of the two P-state channels, (AR_AP − AR_P)·AR_AP = n²D², which does not contain the spacer term y. Both P-state channel resistances and the sum of their reciprocals are assumed nonzero. -/
theorem square_root_law_in_squared_form (x y r n u v : ℝ) (hx : 0 < x) (hy : 0 < y) (hr : 0 < r) (hn : 0 < n)
    (hne : 1 / (n * (2 * x * (1 - u) + 2 * y + 4 * r * (1 - v))) + 1 / (n * (2 * x * (1 + u) + 2 * y + 4 * r * (1 + v))) ≠ 0)
    (hne1 : n * (2 * x * (1 - u) + 2 * y + 4 * r * (1 - v)) ≠ 0)
    (hne2 : n * (2 * x * (1 + u) + 2 * y + 4 * r * (1 + v)) ≠ 0) :
    (n * (x + y + 2 * r) - 1 / (1 / (n * (2 * x * (1 - u) + 2 * y + 4 * r * (1 - v))) + 1 / (n * (2 * x * (1 + u) + 2 * y + 4 * r * (1 + v))))) * n * (x + y + 2 * r) = n ^ 2 * (u * x + 2 * v * r) ^ 2 := by
  grind

end SquareRootLawForThePerpendicular
